import Mathlib

/-!
# Centrifugal barrier and quasibound states in the Lennard-Jones potential

Two atoms with reduced mass μ at separation r interact through V(r) = 4·e0·((sg/r)¹² − (sg/r)⁶), with well depth e0 and zero crossing at r = sg. Rotation gives the effective potential U = V + A/r², where A = ħ²J(J+1)/(2μ) for rotational quantum number J. States trapped behind its barrier at energy En > 0, measured from the separated atoms, are quasibound. Classical motion requires A ≤ G(r) = r²(En − V).

With primes denoting d/dr, Vr = V(r), ar = r³V′/2 and Wr = V + rV′/2.

For a barrier of height En at radius r_b, put s = (r_b/r)². The quasibound domain is s > 1, 0 < (sg/r_b)⁶ < Y(s), where Y(s) = (s + 2)/(s⁴ + 2s³ + 3s² + 4s + 5). The variable w is 1/s, Qw = 1 + 2w + 3w² + 4w³ + 5w⁴, and Yw = w³(1 + 2w)/Qw.
-/

open Real

namespace CentrifugalBarrierAndQuasiboundStatesIn

/-- For the Lennard-Jones potential, the effective potential U = V + A/r² has radial derivative 2(ar − A)/r³, where ar = r³V′/2. -/
theorem effective_potential_slope (r e0 sg A ar : ℝ) (hr : 0 < r) (he0 : 0 < e0) (hsg : 0 < sg) (hA : 0 < A)
    (ear : ar = r ^ 3 * deriv (fun r ↦ 4 * e0 * ((sg / r) ^ 12 - (sg / r) ^ 6)) r / 2) :
    deriv (fun r ↦ 4 * e0 * ((sg / r) ^ 12 - (sg / r) ^ 6) + A / r ^ 2) r = 2 * (ar - A) / r ^ 3 := by
  subst ear
  have hder1 : HasDerivAt (fun r ↦ 4 * e0 * ((sg / r) ^ 12 - (sg / r) ^ 6) + A / r ^ 2) _ r :=
    (((((hasDerivAt_const _ sg).fun_div (hasDerivAt_id' _) (by positivity)).fun_pow 12).fun_sub (((hasDerivAt_const _ sg).fun_div (hasDerivAt_id' _) (by positivity)).fun_pow 6)).const_mul (4 * e0)).fun_add ((hasDerivAt_const _ A).fun_div ((hasDerivAt_id' _).fun_pow 2) (by positivity))
  have hder2 : HasDerivAt (fun r ↦ 4 * e0 * ((sg / r) ^ 12 - (sg / r) ^ 6)) _ r :=
    ((((hasDerivAt_const _ sg).fun_div (hasDerivAt_id' _) (by positivity)).fun_pow 12).fun_sub (((hasDerivAt_const _ sg).fun_div (hasDerivAt_id' _) (by positivity)).fun_pow 6)).const_mul (4 * e0)
  rw [hder1.deriv, hder2.deriv]
  field_simp
  ring

/-- For the Lennard-Jones potential, G = r²(En − V), the upper bound on A for classical motion at energy En, has radial derivative 2r(En − Wr), where Wr = V + rV′/2. -/
theorem allowed_motion_bound_slope (r e0 sg En Vr Wr : ℝ) (hr : 0 < r) (he0 : 0 < e0) (hsg : 0 < sg) (hEn : 0 < En)
    (eVr : Vr = 4 * e0 * ((sg / r) ^ 12 - (sg / r) ^ 6))
    (eWr : Wr = Vr + r * deriv (fun r ↦ 4 * e0 * ((sg / r) ^ 12 - (sg / r) ^ 6)) r / 2) :
    deriv (fun r ↦ r ^ 2 * (En - 4 * e0 * ((sg / r) ^ 12 - (sg / r) ^ 6))) r = 2 * r * (En - Wr) := by
  subst eWr eVr
  have hder1 : HasDerivAt (fun r ↦ r ^ 2 * (En - 4 * e0 * ((sg / r) ^ 12 - (sg / r) ^ 6))) _ r :=
    ((hasDerivAt_id' _).fun_pow 2).fun_mul ((((((hasDerivAt_const _ sg).fun_div (hasDerivAt_id' _) (by positivity)).fun_pow 12).fun_sub (((hasDerivAt_const _ sg).fun_div (hasDerivAt_id' _) (by positivity)).fun_pow 6)).const_mul (4 * e0)).const_sub En)
  have hder2 : HasDerivAt (fun r ↦ 4 * e0 * ((sg / r) ^ 12 - (sg / r) ^ 6)) _ r :=
    ((((hasDerivAt_const _ sg).fun_div (hasDerivAt_id' _) (by positivity)).fun_pow 12).fun_sub (((hasDerivAt_const _ sg).fun_div (hasDerivAt_id' _) (by positivity)).fun_pow 6)).const_mul (4 * e0)
  rw [hder1.deriv, hder2.deriv]
  ring

/-- For w > 0, the boundary function Y(s) evaluated at s = 1/w equals Yw = w³(1 + 2w)/(1 + 2w + 3w² + 4w³ + 5w⁴). -/
theorem quasibound_boundary_in_reciprocal_variable (w Qw Yw : ℝ) (hw : 0 < w) (eQw : Qw = 1 + 2 * w + 3 * w ^ 2 + 4 * w ^ 3 + 5 * w ^ 4)
    (eYw : Yw = w ^ 3 * (1 + 2 * w) / Qw) :
    (1 / w + 2) / ((1 / w) ^ 4 + 2 * (1 / w) ^ 3 + 3 * (1 / w) ^ 2 + 4 * (1 / w) + 5) = Yw := by
  subst eYw eQw
  field_simp

end CentrifugalBarrierAndQuasiboundStatesIn
